import Mathlib

/-!
# Cohen's kappa of two bridge inspectors as a function of the defect fraction

Two inspectors classify sites of a resist pattern as bridged or unbridged. A fraction v is bridged. Each flags a bridged site with probability se and an unbridged site with probability fp (one minus specificity); their calls are independent given the site's state. Jy = se−fp is Youden's index, and qq = v·se+(1−v)·fp is each inspector's flag rate. P11, P00 and P10 are the probabilities that both, neither, or only the first (equally, only the second) flag a site. pobs is the probability of agreement, pexp that of chance agreement. Bv = v(1−v)Jy² and Wv are a call's variance components between and within the two site classes; kap = v(1−v)Jy²/(qq(1−qq)) is the closed form of Cohen's kappa. aa and bb stand for √(se(1−se)) and √(fp(1−fp)). For a target kappa k, rr = (1−k)/k and Gq = v·rr·Jy² − fp(1−fp) − v·se(1−se)/(1−v).
-/

open Real

namespace CohenSKappaOfTwoBridge

/-- The four cells of the table of joint calls sum to one, with the two equal disagreement cells counted as 2·P10. -/
theorem joint_call_probabilities_sum_to_one (v se fp P00 P10 P11 : ℝ) (hv : 0 < v) (hse : 0 < se) (hfp : 0 < fp)
    (eP00 : P00 = v * (1 - se) ^ 2 + (1 - v) * (1 - fp) ^ 2)
    (eP10 : P10 = v * se * (1 - se) + (1 - v) * fp * (1 - fp))
    (eP11 : P11 = v * se ^ 2 + (1 - v) * fp ^ 2) :
    P11 + 2 * P10 + P00 = 1 := by
  subst eP11 eP10 eP00
  ring

/-- For two identical, conditionally independent inspectors, Cohen's kappa (pobs − pexp)/(1 − pexp) equals v(1−v)Jy²/(qq(1−qq)), provided the denominators are nonzero. -/
theorem cohen_kappa_closed_form (v se fp Jy qq kap pexp P00 P11 pobs : ℝ) (hv : 0 < v) (hse : 0 < se) (hfp : 0 < fp)
    (hne : qq * (1 - qq) ≠ 0) (hne1 : 1 - pexp ≠ 0) (eJy : Jy = se - fp)
    (eqq : qq = v * se + (1 - v) * fp) (ekap : kap = v * (1 - v) * Jy ^ 2 / (qq * (1 - qq)))
    (epexp : pexp = qq ^ 2 + (1 - qq) ^ 2)
    (eP00 : P00 = v * (1 - se) ^ 2 + (1 - v) * (1 - fp) ^ 2)
    (eP11 : P11 = v * se ^ 2 + (1 - v) * fp ^ 2) (epobs : pobs = P11 + P00) :
    (pobs - pexp) / (1 - pexp) = kap := by
  subst epobs eP11 eP00 epexp ekap eqq eJy
  grind

/-- With the flag rate written as fp + v·Jy, kappa equals v(1−v)Jy²/((fp + v·Jy)(1 − fp − v·Jy)). -/
theorem kappa_explicit_in_defect_fraction (v se fp Jy qq kap : ℝ) (hv : 0 < v) (hse : 0 < se) (hfp : 0 < fp)
    (hne : qq * (1 - qq) ≠ 0) (hne1 : (fp + v * Jy) * (1 - fp - v * Jy) ≠ 0)
    (eJy : Jy = se - fp) (eqq : qq = v * se + (1 - v) * fp)
    (ekap : kap = v * (1 - v) * Jy ^ 2 / (qq * (1 - qq))) :
    kap = v * (1 - v) * Jy ^ 2 / ((fp + v * Jy) * (1 - fp - v * Jy)) := by
  subst ekap eqq eJy
  ring

/-- When the false-call probability is zero, the closed form of kappa reduces to (1−v)·se/(1 − v·se), provided the denominators are nonzero. -/
theorem kappa_at_perfect_specificity (v se : ℝ) (hv : 0 < v) (hse : 0 < se)
    (hne : (v * se + (1 - v) * 0) * (1 - (v * se + (1 - v) * 0)) ≠ 0) (hne1 : 1 - v * se ≠ 0) :
    v * (1 - v) * (se - 0) ^ 2 / ((v * se + (1 - v) * 0) * (1 - (v * se + (1 - v) * 0))) = (1 - v) * se / (1 - v * se) := by
  grind

/-- Kappa equals one inspector's flag rate on the sites that the other flagged, P11/qq, minus the rate on the sites that the other passed, P10/(1−qq). -/
theorem kappa_eq_difference_of_conditional_flag_rates (v se fp P10 P11 Jy qq kap : ℝ) (hv : 0 < v) (hse : 0 < se) (hfp : 0 < fp)
    (hne : qq * (1 - qq) ≠ 0) (hne1 : qq ≠ 0) (hne2 : 1 - qq ≠ 0)
    (eP10 : P10 = v * se * (1 - se) + (1 - v) * fp * (1 - fp))
    (eP11 : P11 = v * se ^ 2 + (1 - v) * fp ^ 2) (eJy : Jy = se - fp)
    (eqq : qq = v * se + (1 - v) * fp) (ekap : kap = v * (1 - v) * Jy ^ 2 / (qq * (1 - qq))) :
    P11 / qq - P10 / (1 - qq) = kap := by
  subst ekap eqq eJy eP11 eP10
  field_simp
  ring

/-- The variance qq(1−qq) of a single call is the sum of the between-class component Bv and the within-class component Wv. -/
theorem call_variance_eq_between_plus_within (v se fp Jy Bv Wv qq : ℝ) (hv : 0 < v) (hse : 0 < se) (hfp : 0 < fp) (eJy : Jy = se - fp)
    (eBv : Bv = v * (1 - v) * Jy ^ 2)
    (eWv : Wv = v * se * (1 - se) + (1 - v) * fp * (1 - fp))
    (eqq : qq = v * se + (1 - v) * fp) :
    qq * (1 - qq) = Bv + Wv := by
  subst eqq eWv eBv eJy
  ring

/-- For positive aa, bb and v with v ≠ 1, the sum aa²/(1−v) + bb²/v equals (aa + bb)² plus the remainder (v·aa − (1−v)·bb)²/(v(1−v)). -/
theorem reciprocal_weighted_squares_eq_square_plus_remainder (v aa bb : ℝ) (hv : 0 < v) (haa : 0 < aa) (hbb : 0 < bb) (hne : 1 - v ≠ 0)
    (hne1 : v * (1 - v) ≠ 0) :
    aa ^ 2 / (1 - v) + bb ^ 2 / v = (aa + bb) ^ 2 + (v * aa - (1 - v) * bb) ^ 2 / (v * (1 - v)) := by
  field_simp
  ring

/-- The probability that the two inspectors agree is one minus twice the within-class variance component Wv. -/
theorem agreement_eq_one_sub_twice_within_variance (v se fp Wv P00 P11 pobs : ℝ) (hv : 0 < v) (hse : 0 < se) (hfp : 0 < fp)
    (eWv : Wv = v * se * (1 - se) + (1 - v) * fp * (1 - fp))
    (eP00 : P00 = v * (1 - se) ^ 2 + (1 - v) * (1 - fp) ^ 2)
    (eP11 : P11 = v * se ^ 2 + (1 - v) * fp ^ 2) (epobs : pobs = P11 + P00) :
    pobs = 1 - 2 * Wv := by
  subst epobs eP11 eP00 eWv
  ring

/-- For nonzero kappa, the gap 1 + rr − 1/kap between the reciprocals of the target and the actual kappa, multiplied by v·Jy², equals Gq, a quadratic in the false-call probability. -/
theorem scaled_reciprocal_kappa_gap_eq_target_quadratic (v se fp rr Jy Gq qq kap : ℝ) (hv : 0 < v) (hse : 0 < se) (hfp : 0 < fp) (hrr : 0 < rr)
    (hne : 1 - v ≠ 0) (hne1 : qq * (1 - qq) ≠ 0) (hne2 : kap ≠ 0) (eJy : Jy = se - fp)
    (eGq : Gq = v * rr * Jy ^ 2 - fp * (1 - fp) - v * se * (1 - se) / (1 - v))
    (eqq : qq = v * se + (1 - v) * fp) (ekap : kap = v * (1 - v) * Jy ^ 2 / (qq * (1 - qq))) :
    v * Jy ^ 2 * (1 + rr - 1 / kap) = Gq := by
  subst ekap eqq eGq eJy
  grind

end CohenSKappaOfTwoBridge
